import Mathlib

/-!
# Spin susceptibility of a superconducting bilayer with staggered Rashba coupling

Two layers with opposite Rashba coupling ±λ and interlayer hopping t have bands split by 2Λ, Λ = √(λ² + t²). The model assumes a wide band, Zeeman coupling only, and singlet pairing: equal in both layers (even state) or staggered, keeping only band-diagonal elements (odd state), with equal gap magnitude Δ.

The diagonal spin susceptibilities along axis i, divided by the normal-state value, are taken as given:

chiE = Gs·Ys + (1 − Gs)·((1 − es)·Ys + es·Ws) (even),
chiO = Gs·Ys + (1 − Gs)·(1 − es + es·Ws) (odd).

Gs is the Fermi-surface average ⟨ĝᵢ²⟩, with ĝ the unit spin-orbit vector; es = λ²/(λ² + t²). Ys is the Yosida function, zero at zero temperature. Ws is the energy-integrated response kernel between bands 2Λ apart, tending to 1 for Λ ≫ Δ. Where they appear as variables, Gs, es, Ys and Ws are assumed positive.
-/

open Real

namespace SpinSusceptibilityOfASuperconductingBilayer

/-- With es = 1, which corresponds to zero interlayer hopping, the even-state susceptibility expression equals the single-layer form Gs·Ys + (1 − Gs)·Ws. -/
theorem even_state_without_hopping_has_single_layer_form (Ys Gs Ws : ℝ) (hYs : 0 < Ys) (hGs : 0 < Gs) (hWs : 0 < Ws) :
    Gs * Ys + (1 - Gs) * ((1 - 1) * Ys + 1 * Ws) = Gs * Ys + (1 - Gs) * Ws := by
  ring

/-- With Ws set to its large-splitting value 1, the odd-state susceptibility expression equals the Gor'kov–Rashba form 1 − Gs·(1 − Ys), independently of es. -/
theorem odd_state_at_large_splitting_has_gorkov_rashba_form (Ys es Gs : ℝ) (hYs : 0 < Ys) (hes : 0 < es) (hGs : 0 < Gs) :
    Gs * Ys + (1 - Gs) * (1 - es + es * 1) = 1 - Gs * (1 - Ys) := by
  ring

/-- With Ys set to its zero-temperature value 0 and Ws to its large-splitting value 1, the even-state susceptibility expression equals es·(1 − Gs). -/
theorem even_state_residual_susceptibility_at_large_splitting (es Gs : ℝ) (hes : 0 < es) (hGs : 0 < Gs) :
    Gs * 0 + (1 - Gs) * ((1 - es) * 0 + es * 1) = es * (1 - Gs) := by
  ring

/-- For the same Gs, es, Ys and Ws in both states, the odd-state susceptibility minus the even-state susceptibility is (1 − Gs)·(1 − es)·(1 − Ys), in units of the normal-state value. -/
theorem odd_minus_even_susceptibility (Ys es Gs Ws chiE chiO : ℝ) (hYs : 0 < Ys) (hes : 0 < es) (hGs : 0 < Gs) (hWs : 0 < Ws)
    (echiE : chiE = Gs * Ys + (1 - Gs) * ((1 - es) * Ys + es * Ws))
    (echiO : chiO = Gs * Ys + (1 - Gs) * (1 - es + es * Ws)) :
    chiO - chiE = (1 - Gs) * (1 - es) * (1 - Ys) := by
  subst echiO echiE
  ring

end SpinSusceptibilityOfASuperconductingBilayer
